import Mathlib

/-!
# Effective mass and ion collection in a two-species sheath

A planar, collisionless, quasi-static sheath lies in front of a negatively biased target, and its edge moves away from the target into a plasma with two species of singly charged positive ions. The species have densities n1 and n2, total density nn, and masses m1 and m2. The density-weighted mean of √m1 and √m2 is rm, the square root of the effective mass.

For the flux at fixed voltage and sheath width, the plasma ions are at rest, r is the density fraction of the first species, and a and b are the square roots of the first and second ion masses. The flux of the first species is r / (r a + (1 − r) b) times a constant set by the Child law.

For drifting ions, t is the speed of the edge, u1 and u2 are the speeds of the species towards it, and ub is their density-weighted mean.
-/

open Real

namespace EffectiveMassAndIonCollectionIn

/-- The mean ion mass minus the effective mass equals the density-weighted variance of the square roots of the ion masses. -/
theorem mean_mass_sub_effective_mass_eq_variance_of_sqrt_mass (n1 n2 m1 m2 nn rm : ℝ) (hn1 : 0 < n1) (hn2 : 0 < n2) (hm1 : 0 < m1) (hm2 : 0 < m2)
    (enn : nn = n1 + n2) (erm : rm = (n1 * √m1 + n2 * √m2) / nn) :
    (n1 * m1 + n2 * m2) / nn - rm ^ 2 = (n1 * (√m1 - rm) ^ 2 + n2 * (√m2 - rm) ^ 2) / nn := by
  subst erm enn
  grind

/-- The derivative of the first species' flux, divided by the Child-law constant, with respect to its density fraction is the square root of the second ion mass divided by the effective mass. -/
theorem deriv_scaled_flux_wrt_density_fraction (a b r : ℝ) (ha : 0 < a) (hb : 0 < b) (hr : 0 < r) (hne : r * a + (1 - r) * b ≠ 0)
    (hne1 : (r * a + (1 - r) * b) ^ 2 ≠ 0) :
    deriv (fun r ↦ r / (r * a + (1 - r) * b)) r = b / (r * a + (1 - r) * b) ^ 2 := by
  have hder : HasDerivAt (fun r ↦ r / (r * a + (1 - r) * b)) _ r :=
    (hasDerivAt_id' _).fun_div (((hasDerivAt_id' _).mul_const a).fun_add (((hasDerivAt_id' _).const_sub 1).mul_const b)) hne
  rw [hder.deriv]
  ring

/-- The first species' fraction of the collected ions minus its density fraction equals that density fraction times the excess of its drift speed over the mean drift speed, divided by the sum of the edge speed and the mean drift speed. -/
theorem collected_fraction_sub_density_fraction_with_drift (n1 n2 t u1 u2 nn ub : ℝ) (hn1 : 0 < n1) (hn2 : 0 < n2) (ht : 0 < t) (hu1 : 0 < u1)
    (hu2 : 0 < u2) (enn : nn = n1 + n2) (eub : ub = (n1 * u1 + n2 * u2) / nn) :
    n1 * (t + u1) / (n1 * (t + u1) + n2 * (t + u2)) - n1 / nn = n1 / nn * (u1 - ub) / (t + ub) := by
  subst eub enn
  field_simp
  ring

end EffectiveMassAndIonCollectionIn
